import Mathlib

/-!
# Conducting channels of a carbon shell of random chirality

A neutral carbon shell is graphene rolled to diameter ds, its two conical valleys ±K unchanged. Here v is the Fermi velocity, hb is ħ, kT is the thermal energy k_B·T, and log is the natural logarithm. The chirality classes nu = −1, 0, 1 are equally probable. In valley +K, one circuit adds the Bloch phase 2π·nu/3 + q·π·ds (modulo 2π), where q is the circumferential wave number measured from the apex. Single-valuedness gives q = (2/ds)(j − nu/3), with integer subband index j; the theorems take j and nu as positive reals.

The mean number of spin-degenerate channels is 2/3 + (8/3)∑ F(mx), summed over m ≥ 1, with F(u) = 1/(eᵘ + 1) and x = 2·hb·v/(3·ds·kT). Its leading term for wide shells is 8·log 2/(3x). Wrongly using a ribbon's wave-number spacing 1/ds instead of 2/ds replaces x by x/2. The theorems check algebraic steps only.
-/

open Real

namespace ConductingChannelsOfACarbonShell

/-- With x replaced by x/2 = hb·v/(3·ds·kT), as the wrong ribbon spacing gives, the wide-shell term 8·log 2/(3x) becomes 8·log 2·kT·ds/(hb·v), twice the correct value. -/
theorem wide_shell_term_with_wrong_ribbon_spacing (ds hb v kT : ℝ) (hds : 0 < ds) (hhb : 0 < hb) (hv : 0 < v) (hkT : 0 < kT) :
    8 * log 2 / (3 * (hb * v / (3 * ds * kT))) = 8 * log 2 * kT * ds / (hb * v) := by
  field_simp

/-- For positive j and nu and the wave number q = (2/ds)(j − nu/3), the valley phase 2π·nu/3 and the phase q·π·ds gained around the circumference add up to 2π·j. -/
theorem bloch_phase_around_shell_eq_two_pi_j (j nu ds : ℝ) (hj : 0 < j) (hnu : 0 < nu) (hds : 0 < ds) :
    2 * π * nu / 3 + 2 / ds * (j - nu / 3) * π * ds = 2 * π * j := by
  field_simp
  ring

/-- With x = 2·hb·v/(3·ds·kT), the wide-shell term 8·log 2/(3x) of the mean channel number equals 4·log 2·kT·ds/(hb·v). -/
theorem wide_shell_term_with_correct_spacing (ds hb v kT : ℝ) (hds : 0 < ds) (hhb : 0 < hb) (hv : 0 < v) (hkT : 0 < kT) :
    8 * log 2 / (3 * (2 * hb * v / (3 * ds * kT))) = 4 * log 2 * kT * ds / (hb * v) := by
  field_simp
  ring

end ConductingChannelsOfACarbonShell
